import Mathlib

/-!
# TiN and TiO₂ in equilibrium: oxygen content and nitrogen site filling

Stoichiometric TiN and TiO₂ are in equilibrium at fixed temperature T and pressure p. The system holds one Ti atom in total and n N atoms, so the fraction n of the Ti is in TiN and 1 − n is in TiO₂. gN and gO are the Gibbs energies per formula unit of TiN and TiO₂, and muO is the chemical potential of O atoms. The thermodynamic potential of the system is its Gibbs energy minus muO times the number of O atoms.

In a model nitride TiNₓ, each Ti atom comes with one N site, filled or empty independently of the others. Here u = (μ_N − ε)/(k_B T), where μ_N is the chemical potential of N atoms, ε the change in Gibbs energy on filling one site and k_B the Boltzmann constant. The filled fraction of the sites is exp u/(1 + exp u), and log is the natural logarithm.
-/

open Real

namespace TinAndTioInEquilibriumOxygen

/-- Minus the derivative of the number of O atoms, 2(1 − n), with respect to the number n of N atoms equals −(2 − 0)/(0 − 1). This is minus the difference in O atoms per Ti atom divided by the difference in N atoms per Ti atom, each taken as TiO₂ minus TiN. -/
theorem neg_deriv_oxygen_count_eq_neg_ratio_of_composition_differences (n : ℝ) :
    -deriv (fun n ↦ 2 * (1 - n)) n = (-(2 - 0)) / (0 - 1) := by
  have hder : HasDerivAt (fun n ↦ 2 * (1 - n)) _ n :=
    ((hasDerivAt_id' _).const_sub 1).const_mul 2
  rw [hder.deriv]
  ring

/-- The derivative with respect to u of the logarithm of 1 + exp u, the sum over the two states of an N site, is the filled fraction of the sites. -/
theorem deriv_log_site_sum_eq_filled_fraction (u : ℝ) :
    deriv (fun u ↦ log (1 + exp u)) u = exp u / (1 + exp u) := by
  have hder : HasDerivAt (fun u ↦ log (1 + exp u)) _ u :=
    ((hasDerivAt_id' _).exp.const_add 1).log (by positivity)
  rw [hder.deriv]
  ring

end TinAndTioInEquilibriumOxygen
